import Mathlib

/-!
# Quasiparticle lifetime and spectral width in doped graphene

Electron-electron collisions damp quasiparticles in doped graphene, treated in the random phase approximation to leading logarithm. The golden rule gives the emptying rate 1/τ; fluctuations of the screened potential W give the spectral width Γ. Values of integrals are taken as given.

kF is the Fermi wavevector; hv is ħ times the band velocity v, so E_F=hv·kF; g0 counts the g spin and valley flavours; nsym=g0·kF/(2π·hv) is the Fermi-level density of states N₀; x is the quasiparticle energy ξ measured from E_F; tk is the thermal energy kT; L stands for ln(E_F/max(|ξ|,kT)).

For energy transfer w=ω and wavevector transfer q, Qb is Q=ħvq, b=Q−ω, and yy is y=ω/√(Q²−ω²). For q far below the screening wavevector, −N₀·Im W=y/(1+y²).

Finally, om=ω/kT and ex=ξ/kT; fx=f(ξ) and fp=f(ξ−ω) are Fermi functions, and nb=n(ω) is the Bose function.
-/

open Real

namespace QuasiparticleLifetimeAndSpectralWidthIn

/-- For ξ > 0, the golden-rule prefactor times the angular integral 2L/N₀² and the zero-temperature energy integral ξ²/2, which is the expression for ħ/τ, equals ξ²L/(πgE_F). -/
theorem golden_rule_product_at_zero_temperature (kF hv L g0 x nsym : ℝ) (hkF : 0 < kF) (hhv : 0 < hv) (hL : 0 < L) (hg0 : 0 < g0)
    (hx : 0 < x) (ensym : nsym = g0 * kF / (2 * π * hv)) :
    2 * π * g0 / (2 * π) ^ 4 * (kF / hv) * (2 / hv ^ 2) * (2 * L / nsym ^ 2) * (x ^ 2 / 2) = x ^ 2 * L / (π * g0 * hv * kF) := by
  subst ensym
  field_simp

/-- The golden-rule prefactor times the angular integral 2L/N₀² and the energy integral (πkT)²/4 at ξ = 0, which is the expression for ħ/τ at the Fermi level, equals π(kT)²L/(2gE_F). -/
theorem golden_rule_product_at_fermi_level (kF hv L tk g0 nsym : ℝ) (hkF : 0 < kF) (hhv : 0 < hv) (hL : 0 < L) (htk : 0 < tk)
    (hg0 : 0 < g0) (ensym : nsym = g0 * kF / (2 * π * hv)) :
    2 * π * g0 / (2 * π) ^ 4 * (kF / hv) * (2 / hv ^ 2) * (2 * L / nsym ^ 2) * (π ^ 2 * tk ^ 2 / 4) = π * tk ^ 2 * L / (2 * g0 * hv * kF) := by
  subst ensym
  field_simp
  ring

/-- For 0 < ω < Q, the dissipative factor y/(1+y²) of the screened potential times the factor 1/√(Q²−ω²) from the average over directions equals ω/Q². -/
theorem dissipation_cancels_collinear_square_root (w b Qb yy : ℝ) (hw : 0 < w) (hb : 0 < b) (hne : √(Qb ^ 2 - w ^ 2) ≠ 0)
    (hne1 : 1 + yy ^ 2 ≠ 0) (eQb : Qb = w + b) (eyy : yy = w / √(Qb ^ 2 - w ^ 2)) :
    yy / (1 + yy ^ 2) / √(Qb ^ 2 - w ^ 2) = w / Qb ^ 2 := by
  subst eyy eQb
  grind

/-- For a nonzero energy transfer ω, the statistical weight (1+n(ω))(1−f(ξ−ω)) for emptying the state equals 1−f(ξ) times the combined weight 1+n(ω)−f(ξ−ω) for emptying and refilling. -/
theorem emptying_weight_eq_vacancy_times_total_weight (om ex fp fx nb : ℝ) (hne : exp om - 1 ≠ 0) (efp : fp = 1 / (exp (ex - om) + 1))
    (efx : fx = 1 / (exp ex + 1)) (enb : nb = 1 / (exp om - 1)) :
    (1 + nb) * (1 - fp) = (1 - fx) * (1 + nb - fp) := by
  subst enb efx efp
  simp only [Real.exp_add, Real.exp_sub, Real.exp_neg]
  field_simp
  ring

/-- For ξ > 0 and T > 0, the prefactor 1/(π²N₀(ħv)²) times the energy integral (ξ²+(πkT)²)/2 and the logarithm L, which is the expression for Γ, equals (ξ²+(πkT)²)L/(πgE_F). -/
theorem spectral_width_product_in_terms_of_fermi_energy (kF hv L tk g0 x nsym : ℝ) (hkF : 0 < kF) (hhv : 0 < hv) (hL : 0 < L) (htk : 0 < tk)
    (hg0 : 0 < g0) (hx : 0 < x) (ensym : nsym = g0 * kF / (2 * π * hv)) :
    1 / (π ^ 2 * nsym * hv ^ 2) * (x ^ 2 + π ^ 2 * tk ^ 2) / 2 * L = (x ^ 2 + π ^ 2 * tk ^ 2) * L / (π * g0 * hv * kF) := by
  subst ensym
  field_simp

end QuasiparticleLifetimeAndSpectralWidthIn
